import Mathlib

/-!
# Screening of a suddenly added charge in a dielectric film with one ionic mode

A charge appears at time zero in a uniform, linear dielectric film bounded by ideal conductors. The film has an instantaneous electronic polarization, with absolute high-frequency permittivity ei, and one undamped ionic mode of angular frequency wT, which brings the static permittivity to es. At a given point, Dd is the displacement due to the charge and its image, constant after time zero. Efield is the corresponding electric field and Pion the ionic polarization, both at time t. The model is

Dd = ei·Efield + Pion,
d²Pion/dt² + wT²·Pion = wT²·(es − ei)·Efield,

with Pion and its time derivative initially zero. The longitudinal angular frequency is wL = wT·√(es/ei). The quantities t, wT, es, ei and Dd are taken positive. The theorems are algebraic checks on given expressions for the time-dependent and stationary responses.
-/

open Real

namespace ScreeningOfASuddenlyAddedCharge

/-- The field Efield = (Dd/ei)·[1 − (1 − ei/es)·(1 − cos(wL·t))] and the ionic polarization Pion = (1 − ei/es)·Dd·(1 − cos(wL·t)) satisfy ei·Efield + Pion = Dd at every time t > 0. -/
theorem transient_field_and_polarization_give_constant_displacement (t wT es ei Dd wL Efield Pion : ℝ) (ht : 0 < t) (hwT : 0 < wT) (hes : 0 < es)
    (hei : 0 < ei) (hDd : 0 < Dd) (ewL : wL = wT * √(es / ei))
    (eEfield : Efield = Dd / ei * (1 - (1 - ei / es) * (1 - cos (wL * t))))
    (ePion : Pion = (1 - ei / es) * Dd * (1 - cos (wL * t))) :
    ei * Efield + Pion = Dd := by
  subst ePion eEfield ewL
  field_simp
  ring

/-- For the field Dd/es, the ionic polarization Dd − ei·(Dd/es) equals (es − ei) times that field, which is the stationary condition of the ionic mode. -/
theorem statically_screened_field_gives_stationary_polarization (es ei Dd : ℝ) (hes : 0 < es) (hei : 0 < ei) (hDd : 0 < Dd) :
    Dd - ei * (Dd / es) = (es - ei) * (Dd / es) := by
  field_simp

end ScreeningOfASuddenlyAddedCharge
